import Mathlib

/-!
# Peak current of an overdamped RLC discharge: derivatives in the ratio of decay rates

A capacitor C, charged to the voltage V₀, discharges from zero initial current through a resistance R and an inductance L in series into a short. The elements are constant and lumped, and R²C > 4L, so the current is a difference of two exponentials with real decay rates s₁ > s₂ > 0. The symbol r is the ratio s₂/s₁ of the slower to the faster rate, so 0 < r < 1 in the circuit; log is the natural logarithm.

The peak current I_p, relative to V₀/R, is R·I_p/V₀ = (1 + r)·r^(r/(1 − r)), with the logarithm log(1 + r) + r·log r/(1 − r). The ratio r is tied to the circuit elements by r/(1 + r)² = L/(R²C).
-/

open Real

namespace PeakCurrentOfAnOverdampedRlc

/-- The derivative of log(R·I_p/V₀), written as a function of the rate ratio r, is (log r + 2(1 − r)/(1 + r))/(1 − r)². -/
theorem deriv_log_relative_peak_current (r : ℝ) (hr : 0 < r) (hne : 1 - r ≠ 0) (hne1 : (1 - r) ^ 2 ≠ 0) :
    deriv (fun r ↦ log (1 + r) + r * log r / (1 - r)) r = (log r + 2 * (1 - r) / (1 + r)) / (1 - r) ^ 2 := by
  have hder : HasDerivAt (fun r ↦ log (1 + r) + r * log r / (1 - r)) _ r :=
    (((hasDerivAt_id' _).const_add 1).log (by positivity)).fun_add (((hasDerivAt_id' _).fun_mul ((hasDerivAt_id' _).log (by positivity))).fun_div ((hasDerivAt_id' _).const_sub 1) hne)
  rw [hder.deriv]
  field_simp
  ring

/-- The numerator log r + 2(1 − r)/(1 + r) in the derivative of log(R·I_p/V₀) has itself the derivative (1 − r)²/(r(1 + r)²) with respect to r. -/
theorem deriv_numerator_of_log_peak_slope (r : ℝ) (hr : 0 < r) :
    deriv (fun r ↦ log r + 2 * (1 - r) / (1 + r)) r = (1 - r) ^ 2 / (r * (1 + r) ^ 2) := by
  have hder : HasDerivAt (fun r ↦ log r + 2 * (1 - r) / (1 + r)) _ r :=
    ((hasDerivAt_id' _).log (by positivity)).fun_add ((((hasDerivAt_id' _).const_sub 1).const_mul 2).fun_div ((hasDerivAt_id' _).const_add 1) (by positivity))
  rw [hder.deriv]
  field_simp
  ring

/-- The circuit parameter L/(R²C), written as r/(1 + r)², has the derivative (1 − r)/(1 + r)³ with respect to the rate ratio r. -/
theorem deriv_circuit_parameter_wrt_rate_ratio (r : ℝ) (hr : 0 < r) :
    deriv (fun r ↦ r / (1 + r) ^ 2) r = (1 - r) / (1 + r) ^ 3 := by
  have hder : HasDerivAt (fun r ↦ r / (1 + r) ^ 2) _ r :=
    (hasDerivAt_id' _).fun_div (((hasDerivAt_id' _).const_add 1).fun_pow 2) (by positivity)
  rw [hder.deriv]
  field_simp
  ring

end PeakCurrentOfAnOverdampedRlc
